import Mathlib

/-!
# Neutral acid sites of an oligomer in TMAH developer: dilution and the precipitation threshold

An oligomer with independent weak-acid sites HA (total concentration ca, acid constant Ka) is dissolved in an ideal solution of the strong base tetramethylammonium hydroxide (TMAH, concentration cb > ca). With Kw the ion product of water and Kh = Kw/Ka, the neutral-site concentration is n = Kh·[A⁻]/[OH⁻]. Assuming little hydrolysis, [A⁻] ≈ ca and [OH⁻] ≈ cb − ca, so n is approximately n₀ = Kh·ca/(cb − ca) = Kh·f/(1 − f), with load f = ca/cb. Wrongly setting [OH⁻] ≈ cb gives n′ = Kh·f instead. Precipitation is assumed possible when n exceeds a solubility S₀.

In the theorems, x is ca and ex is the free base cb − ca, both before dilution; k is Kh; d is the volume factor of dilution with pure water; s is S₀/Kh; and g is the load f.
-/

open Real

namespace NeutralAcidSitesOfAnOligomer

/-- Dividing both the site concentration x and the base concentration x + ex by the dilution factor d leaves the little-hydrolysis estimate of the neutral-site concentration at n₀ = k·x/ex. -/
theorem little_hydrolysis_estimate_unchanged_by_dilution (x ex k d : ℝ) (hx : 0 < x) (hex : 0 < ex) (hk : 0 < k) (hd : 0 < d)
    (hne : (x + ex) / d - x / d ≠ 0) :
    k * (x / d) / ((x + ex) / d - x / d) = k * x / ex := by
  grind

/-- At the load f = s/(1 + s), the ratio of sites to remaining free base, f/(1 − f), equals s = S₀/Kh, the value at which the estimate n₀ equals the solubility. -/
theorem sites_to_free_base_ratio_at_threshold_load (s : ℝ) (hs : 0 < s) (hne : 1 - s / (1 + s) ≠ 0) :
    s / (1 + s) / (1 - s / (1 + s)) = s := by
  field_simp
  ring

/-- The estimate n′ = k·g, which ignores the hydroxide consumed by the sites, falls short of n₀ = k·g/(1 − g) by a fraction of n₀ equal to the load g. -/
theorem relative_shortfall_from_ignoring_base_consumption_equals_load (k g : ℝ) (hk : 0 < k) (hg : 0 < g) (hne : k * g / (1 - g) ≠ 0) (hne1 : 1 - g ≠ 0) :
    (k * g / (1 - g) - k * g) / (k * g / (1 - g)) = g := by
  field_simp
  ring

end NeutralAcidSitesOfAnOligomer
